import Mathlib

/-!
# Copper loss into tin inferred from compound growth: derivatives with respect to the growth constants

A compound layer grows between solid Cu and solid Sn, and Cu is the only species that moves through it. At time t the layer thickness is A√t on tin saturated with Cu and B√t on unsaturated tin at the same temperature; A and B are the positive growth constants of the two couples. Arriving Cu alone would thicken a layer of thickness x at the rate K/x, with the same K = A²/2 in both couples. In the unsaturated couple, diffusion of Cu into the semi-infinite tin, whose boundary is taken to be at rest, lowers this rate by g/√t. The growth law then gives the loss constant g = (A² − B²)/(2B), which appears in the theorems as this expression.
-/

open Real

namespace CopperLossIntoTinInferredFrom

/-- At fixed growth constant B on unsaturated tin, the derivative of the loss constant (A² − B²)/(2B) with respect to the growth constant A on saturated tin is A/B. -/
theorem deriv_loss_constant_wrt_saturated_growth_constant (A B : ℝ) (hA : 0 < A) (hB : 0 < B) :
    deriv (fun A ↦ (A ^ 2 - B ^ 2) / (2 * B)) A = A / B := by
  have hder : HasDerivAt (fun A ↦ (A ^ 2 - B ^ 2) / (2 * B)) _ A :=
    (((hasDerivAt_id' _).fun_pow 2).sub_const (B ^ 2)).div_const (2 * B)
  rw [hder.deriv]
  ring

/-- At fixed growth constant A on saturated tin, the derivative of the loss constant (A² − B²)/(2B) with respect to the growth constant B on unsaturated tin is −(A² + B²)/(2B²). -/
theorem deriv_loss_constant_wrt_unsaturated_growth_constant (A B : ℝ) (hA : 0 < A) (hB : 0 < B) :
    deriv (fun B ↦ (A ^ 2 - B ^ 2) / (2 * B)) B = (-(A ^ 2 + B ^ 2)) / (2 * B ^ 2) := by
  have hder : HasDerivAt (fun B ↦ (A ^ 2 - B ^ 2) / (2 * B)) _ B :=
    (((hasDerivAt_id' _).fun_pow 2).const_sub (A ^ 2)).fun_div ((hasDerivAt_id' _).const_mul 2) (by positivity)
  rw [hder.deriv]
  ring

end CopperLossIntoTinInferredFrom
